import Mathlib

/-!
# Driver current of a CMOS inverter feeding a broken-down gate oxide

A CMOS inverter with supply voltage vd and input at 0 V charges its output node, at voltage vv, which leaks to ground through a broken-down gate oxide of resistance R. The n-channel transistor is off. The p-channel transistor follows the square-law model, with threshold voltage −vt (vt > 0) and gain factor k = μₚCₒₓW/L (hole mobility times oxide capacitance per area times channel width over length). In the triode range vt ≤ vv ≤ vd, its current is taken as Iₚ = k[(vd − vt)(vd − vv) − (vd − vv)²/2]. The net current into the node is F = Iₚ − vv/R. Further symbols, all voltages, are the overdrive aa = vd − vt, y = vv − vt, bb = 1/(kR) and ss = √(aa² + bb² − 2·bb·vt), so that vt = (aa² + bb² − ss²)/(2·bb).
-/

open Real

namespace DriverCurrentOfACmosInverter

/-- The triode current of the driver equals k/2 times the difference between the squared overdrive (vd − vt)² and (vv − vt)². -/
theorem triode_current_as_difference_of_squares (k vd vt vv : ℝ) (hk : 0 < k) (hvd : 0 < vd) (hvt : 0 < vt) (hvv : 0 < vv) :
    k * ((vd - vt) * (vd - vv) - (vd - vv) ^ 2 / 2) = k / 2 * ((vd - vt) ^ 2 - (vv - vt) ^ 2) := by
  ring

/-- At the node voltage vv = vt, the triode current equals the saturation current k(vd − vt)²/2. -/
theorem triode_current_at_pinch_off_eq_saturation_current (k vd vt : ℝ) (hk : 0 < k) (hvd : 0 < vd) (hvt : 0 < vt) :
    k * ((vd - vt) * (vd - vt) - (vd - vt) ^ 2 / 2) = k * (vd - vt) ^ 2 / 2 := by
  ring

/-- The derivative of the triode current with respect to the node voltage vv is −k(vv − vt). -/
theorem triode_current_deriv_node_voltage (k vd vt vv : ℝ) (hk : 0 < k) (hvd : 0 < vd) (hvt : 0 < vt) (hvv : 0 < vv) :
    deriv (fun vv ↦ k * ((vd - vt) * (vd - vv) - (vd - vv) ^ 2 / 2)) vv = (-k) * (vv - vt) := by
  have hder : HasDerivAt (fun vv ↦ k * ((vd - vt) * (vd - vv) - (vd - vv) ^ 2 / 2)) _ vv :=
    ((((hasDerivAt_id' _).const_sub vd).const_mul (vd - vt)).fun_sub ((((hasDerivAt_id' _).const_sub vd).fun_pow 2).div_const 2)).const_mul k
  rw [hder.deriv]
  ring

/-- The net node current in the triode range, (k/2)[aa² − y² − 2·bb·(y + vt)] with vt expressed through aa, bb and ss, factors as (k/2)(y₊ − y)(y − y₋), where y₊ = ss − bb and y₋ = −bb − ss. -/
theorem net_node_current_factorization (y k aa bb ss : ℝ) (hy : 0 < y) (hk : 0 < k) (haa : 0 < aa) (hbb : 0 < bb) (hss : 0 < ss) :
    k / 2 * (aa ^ 2 - y ^ 2 - 2 * bb * (y + (aa ^ 2 + bb ^ 2 - ss ^ 2) / (2 * bb))) = k / 2 * (ss - bb - y) * (y - ((-bb) - ss)) := by
  field_simp
  ring

/-- Where the factored net node current is nonzero, its reciprocal equals [1/(y₊ − y) + 1/(y − y₋)]/(k·ss), with y₊ = ss − bb and y₋ = −bb − ss. -/
theorem inverse_net_node_current_partial_fractions (y k bb ss : ℝ) (hy : 0 < y) (hk : 0 < k) (hbb : 0 < bb) (hss : 0 < ss)
    (hne : k / 2 * (ss - bb - y) * (y + bb + ss) ≠ 0) (hne1 : ss - bb - y ≠ 0) :
    1 / (k / 2 * (ss - bb - y) * (y + bb + ss)) = (1 / (ss - bb - y) + 1 / (y + bb + ss)) / (k * ss) := by
  field_simp
  ring

/-- At fixed gain factor, supply voltage and node voltage, the derivative of the triode current with respect to the threshold magnitude vt is −k(vd − vv). -/
theorem triode_current_deriv_threshold (k vd vt vv : ℝ) (hk : 0 < k) (hvd : 0 < vd) (hvt : 0 < vt) (hvv : 0 < vv) :
    deriv (fun vt ↦ k * ((vd - vt) * (vd - vv) - (vd - vv) ^ 2 / 2)) vt = (-k) * (vd - vv) := by
  have hder : HasDerivAt (fun vt ↦ k * ((vd - vt) * (vd - vv) - (vd - vv) ^ 2 / 2)) _ vt :=
    ((((hasDerivAt_id' _).const_sub vd).mul_const (vd - vv)).sub_const ((vd - vv) ^ 2 / 2)).const_mul k
  rw [hder.deriv]
  ring

end DriverCurrentOfACmosInverter
